import Mathlib

/-!
# Activation volumes from the pressure dependence of rate constants

A reaction in dilute solution at fixed temperature has the rate constant k = pre·exp(−ΔG/th) of transition-state theory, where th is RT, pre is independent of pressure and ΔG is the Gibbs energy of activation. P is the pressure above a reference pressure. At P = 0, ΔG is g0 and its pressure derivative, the activation volume, is v. Bc, minus the pressure derivative of the activation volume, is constant, and zero where absent. y1s and y2s are ln(k(P)/k(0)) at P = d and P = 2d. The solvent has molar mass Ms, constant isothermal compressibility kp and density r0·exp(kp·P).

For the standard chemical potential, g0 and v are instead a solute's molality-scale value at P = 0 and its constant partial molar volume, with r0 in units of standard molarity over standard molality.
-/

open Real

namespace ActivationVolumesFromThePressureDependence

/-- The pressure derivative of a solute's standard chemical potential on the molarity scale is its partial molar volume minus RT times the isothermal compressibility of the solvent. -/
theorem molarity_standard_potential_pressure_derivative (g0 P th kp r0 v : ℝ) (hg0 : 0 < g0) (hP : 0 < P) (hth : 0 < th) (hkp : 0 < kp)
    (hr0 : 0 < r0) :
    deriv (fun P ↦ g0 + v * P + th * log (1 / (r0 * exp (kp * P)))) P = v - th * kp := by
  have hder : HasDerivAt (fun P ↦ g0 + v * P + th * log (1 / (r0 * exp (kp * P)))) _ P :=
    (((hasDerivAt_id' _).const_mul v).const_add g0).fun_add ((((hasDerivAt_const _ 1).fun_div (((hasDerivAt_id' _).const_mul kp).exp.const_mul r0) (by positivity)).log (by positivity)).const_mul th)
  rw [hder.deriv]
  field_simp
  ring

/-- Minus RT times the pressure derivative of ln k is the activation volume at the pressure P, which is linear in P. -/
theorem activation_volume_from_log_rate_slope (g0 P Bc th pre v : ℝ) (hg0 : 0 < g0) (hP : 0 < P) (hBc : 0 < Bc) (hth : 0 < th)
    (hpre : 0 < pre) :
    (-th) * deriv (fun P ↦ log (pre * exp ((-(g0 + v * P - Bc * P ^ 2 / 2)) / th))) P = v - Bc * P := by
  have hder : HasDerivAt (fun P ↦ log (pre * exp ((-(g0 + v * P - Bc * P ^ 2 / 2)) / th))) _ P :=
    ((((((hasDerivAt_id' _).const_mul v).const_add g0).fun_sub ((((hasDerivAt_id' _).fun_pow 2).const_mul Bc).div_const 2)).fun_neg.div_const th).exp.const_mul pre).log (by positivity)
  rw [hder.deriv]
  field_simp
  ring

/-- When ln k is quadratic in pressure, the straight line through its values at P = 0 and P = 2d gives the activation volume at the midpoint P = d. -/
theorem endpoint_line_gives_midpoint_activation_volume (Bc th d v y2s : ℝ) (hBc : 0 < Bc) (hth : 0 < th) (hd : 0 < d)
    (ey2s : y2s = (-v) * 2 * d / th + Bc * (2 * d) ^ 2 / (2 * th)) :
    (-th) * y2s / (2 * d) = v - Bc * d := by
  subst ey2s
  field_simp
  ring

/-- When ln k is quadratic in pressure, its values at P = 0, d and 2d give the activation volume at P = 0 through the combination 4·y1s − y2s. -/
theorem initial_activation_volume_from_three_readings (Bc th d v y1s y2s : ℝ) (hBc : 0 < Bc) (hth : 0 < th) (hd : 0 < d)
    (ey1s : y1s = (-v) * d / th + Bc * d ^ 2 / (2 * th))
    (ey2s : y2s = (-v) * 2 * d / th + Bc * (2 * d) ^ 2 / (2 * th)) :
    (-th) * (4 * y1s - y2s) / (2 * d) = v := by
  subst ey2s ey1s
  field_simp
  ring

/-- When ln k is quadratic in pressure, its values at P = 0, d and 2d give the compressibility of activation through the combination y2s − 2·y1s. -/
theorem activation_compressibility_from_three_readings (Bc th d v y1s y2s : ℝ) (hBc : 0 < Bc) (hth : 0 < th) (hd : 0 < d)
    (ey1s : y1s = (-v) * d / th + Bc * d ^ 2 / (2 * th))
    (ey2s : y2s = (-v) * 2 * d / th + Bc * (2 * d) ^ 2 / (2 * th)) :
    th * (y2s - 2 * y1s) / d ^ 2 = Bc := by
  subst ey2s ey1s
  field_simp
  ring

/-- If the rate constant is divided by the molarity of the solvent, the pressure derivative of its logarithm is minus the activation volume over RT, minus the isothermal compressibility of the solvent. -/
theorem log_slope_of_rate_constant_over_solvent_molarity (g0 P th kp pre r0 Ms v : ℝ) (hg0 : 0 < g0) (hP : 0 < P) (hth : 0 < th) (hkp : 0 < kp)
    (hpre : 0 < pre) (hr0 : 0 < r0) (hMs : 0 < Ms) :
    deriv (fun P ↦ log (pre * exp ((-(g0 + v * P)) / th) * Ms / (r0 * exp (kp * P)))) P = (-v) / th - kp := by
  have hder : HasDerivAt (fun P ↦ log (pre * exp ((-(g0 + v * P)) / th) * Ms / (r0 * exp (kp * P)))) _ P :=
    (((((((hasDerivAt_id' _).const_mul v).const_add g0).fun_neg.div_const th).exp.const_mul pre).mul_const Ms).fun_div (((hasDerivAt_id' _).const_mul kp).exp.const_mul r0) (by positivity)).log (by positivity)
  rw [hder.deriv]
  field_simp

end ActivationVolumesFromThePressureDependence
